import Mathlib

/-!
# Capacitance of a capacitor with a depleted p-type SiGe plate

A planar capacitor consists of a metal electrode, a dielectric and a boron-doped p-type SiGe plate. A positive voltage on the metal electrode depletes the plate of holes next to the dielectric. The depleted layer is taken as fully depleted with an abrupt edge, the doping as uniform and the dielectric capacitance as constant. There is no inversion layer, fixed charges do not change with bias, and the holes follow the bias without delay.

q is the elementary charge, n the number density of ionized acceptors, es the absolute permittivity of the plate and ci the capacitance per area of the dielectric alone. v is the voltage of the metal electrode relative to the neutral plate, measured from flat band. Qs is the magnitude of the depletion charge per area, and Cs is the differential capacitance per area of the whole capacitor, both at voltage v.
-/

open Real

namespace CapacitanceOfACapacitorWithA

/-- The derivative of the magnitude of the depletion charge per area with respect to the voltage v equals ci / √(1 + 2 ci² v / (q n es)), the differential capacitance per area Cs. -/
theorem deriv_depletion_charge_magnitude_eq_capacitance (q n es ci v Cs : ℝ) (hq : 0 < q) (hn : 0 < n) (hes : 0 < es) (hci : 0 < ci) (hv : 0 < v)
    (eCs : Cs = ci / √(1 + 2 * ci ^ 2 * v / (q * n * es))) :
    deriv (fun v ↦ q * n * es / ci * (√(1 + 2 * ci ^ 2 * v / (q * n * es)) - 1)) v = Cs := by
  subst eCs
  have hder : HasDerivAt (fun v ↦ q * n * es / ci * (√(1 + 2 * ci ^ 2 * v / (q * n * es)) - 1)) _ v :=
    ((((((hasDerivAt_id' _).const_mul (2 * ci ^ 2)).div_const (q * n * es)).const_add 1).sqrt (by positivity)).sub_const 1).const_mul (q * n * es / ci)
  rw [hder.deriv]
  field_simp

/-- The reciprocal of the differential capacitance per area is the sum of the reciprocal dielectric capacitance per area, 1 / ci, and the depletion width Qs / (q n) divided by the permittivity es of the plate. -/
theorem inv_capacitance_eq_dielectric_add_depletion (q n es ci v Cs Qs : ℝ) (hq : 0 < q) (hn : 0 < n) (hes : 0 < es) (hci : 0 < ci)
    (hv : 0 < v) (eCs : Cs = ci / √(1 + 2 * ci ^ 2 * v / (q * n * es)))
    (eQs : Qs = q * n * es / ci * (√(1 + 2 * ci ^ 2 * v / (q * n * es)) - 1)) :
    1 / ci + Qs / (q * n * es) = 1 / Cs := by
  subst eQs eCs
  field_simp
  ring

end CapacitanceOfACapacitorWithA
